import Mathlib

/-!
# Write error rate of a magnetic tunnel junction with a Gaussian spread of the overdrive

A magnetic tunnel junction is written by a rectangular spin-transfer pulse of current I, with threshold current Ic. Its free layer is a macrospin in the small-angle approximation, thermally distributed before the pulse, with no thermal field during it. The overdrive is xx = I/Ic − 1, and ta is the pulse length in units of (1 + α²)/(αγB_K), with damping α, gyromagnetic ratio γ and anisotropy field B_K. A write fails with probability 1 − exp(−y), where y = A·exp(−2·xx·ta) and A > 1 is a constant. Across cells or writes, xx is Gaussian with mean mm > 0 and standard deviation ss. Averaging y over xx gives G = A·exp(−2·mm·ta + 2·ss²·ta²), an upper bound on the mean write error rate. The symbol xi is ta divided by mm/(2·ss²), the reduced pulse length at which G is smallest.
-/

open Real

namespace WriteErrorRateOfAMagnetic

/-- For positive xx, ta, mm and ss, the exponent of y times the Gaussian density of the overdrive equals −2·mm·ta + 2·ss²·ta² plus the exponent of a Gaussian in xx with the same width ss and the shifted centre mm − 2·ss²·ta. -/
theorem complete_square_in_overdrive_exponent (xx ta mm ss : ℝ) (hxx : 0 < xx) (hta : 0 < ta) (hmm : 0 < mm) (hss : 0 < ss) :
    (-2) * xx * ta - (xx - mm) ^ 2 / (2 * ss ^ 2) = (-2) * mm * ta + 2 * ss ^ 2 * ta ^ 2 - (xx - (mm - 2 * ss ^ 2 * ta)) ^ 2 / (2 * ss ^ 2) := by
  field_simp
  ring

/-- For positive mm, ss and xi, the exponent −2·mm·ta + 2·ss²·ta² of G, taken at the pulse length ta = xi·mm/(2·ss²), equals −(mm/ss)²·(2·xi − xi²)/2. -/
theorem averaged_exponent_is_parabola_in_scaled_pulse_length (mm ss xi : ℝ) (hmm : 0 < mm) (hss : 0 < ss) (hxi : 0 < xi) :
    (-2) * mm * (xi * mm / (2 * ss ^ 2)) + 2 * ss ^ 2 * (xi * mm / (2 * ss ^ 2)) ^ 2 = (-(mm / ss) ^ 2) * (2 * xi - xi ^ 2) / 2 := by
  field_simp
  ring

end WriteErrorRateOfAMagnetic
